import Mathlib

/-!
# Boundary conditions for diffusing wave energy in a half-space

Multiply scattered wave energy diffuses without absorption in a half-space z > 0 of isotropic point scatterers, and no diffuse energy enters through the surface z = 0. The energy speed is v, the scattering mean free path is l, and the diffusion coefficient is D, equal to v·l/3. The energy density U obeys U = z0·∂U/∂z at the surface, where z0 is the extrapolation length: a straight-line continuation of U reaches zero at z = −z0. A simpler condition sets U = 0 on that plane. After a Fourier transform along the surface, q is the lateral wavenumber. A point source of unit power lies at depth s. Rb is the signed strength of its image source relative to the source itself, referred to the plane z = 0, so that U is proportional to exp(−q·|z − s|) + Rb·exp(−q·(z + s)).
-/

open Real

namespace BoundaryConditionsForDiffusingWaveEnergy

/-- For an extrapolation length of 2l/3 and a diffusion coefficient of v·l/3, the energy-density term and the gradient term of the inward flux at the surface are equal in size, each taken per unit gradient of the energy density. -/
theorem inward_flux_terms_balance_at_surface (v l : ℝ) (hv : 0 < v) (hl : 0 < l) :
    v * (2 * l / 3) / 4 = v * l / 3 / 2 := by
  ring

/-- An image source of relative strength −(1 − q·z0)/(1 + q·z0) satisfies the surface condition that the energy density equals z0 times its depth derivative. -/
theorem image_strength_satisfies_flux_condition (q z0 Rb : ℝ) (hq : 0 < q) (hz0 : 0 < z0) (eRb : Rb = (-(1 - q * z0)) / (1 + q * z0)) :
    1 + Rb = z0 * q * (1 - Rb) := by
  subst eRb
  field_simp
  ring

/-- The laterally transformed diffusion propagator for a source at depth s is zero on the plane z = −z0. -/
theorem propagator_vanishes_on_extrapolated_plane (q s z0 D : ℝ) (hq : 0 < q) (hs : 0 < s) (hz0 : 0 < z0) (hD : 0 < D) :
    (exp ((-q) * (s - (-z0))) - exp ((-q) * ((-z0) + s + 2 * z0))) / (2 * D * q) = 0 := by
  ring

end BoundaryConditionsForDiffusingWaveEnergy
